import Mathlib

/-!
# Diffusion capacitance of a forward-biased junction diode

A forward-biased junction diode stores minority charge Q per unit area, which follows the junction voltage v exponentially: Q = Qs·exp(v/ph). Here Qs is the equilibrium charge per unit area and ph = mkT/q, with ideality factor m, Boltzmann constant k, temperature T and elementary charge q. The diffusion capacitance per unit area is C_d = dQ/dv.

For the temperature dependence, the diode has an n-type drift region at low-level injection, with m = 1 and effective densities of states scaling as T^(3/2). Band gap E_g, donor density, drift thickness and voltage V are held fixed. Then C_d is proportional to Tt²·exp(−D/Tt), where Tt is the absolute temperature and D = (E_g − qV)/k is positive, so qV lies below E_g.
-/

open Real

namespace DiffusionCapacitanceOfAForwardBiased

/-- The derivative of the stored charge Qs·exp(v/ph) with respect to the junction voltage v, which is the diffusion capacitance, equals the stored charge divided by ph. -/
theorem diffusion_capacitance_eq_stored_charge_div_ph (ph Qs v : ℝ) (hph : 0 < ph) (hQs : 0 < Qs) (hv : 0 < v) :
    deriv (fun v ↦ Qs * exp (v / ph)) v = Qs * exp (v / ph) / ph := by
  have hder : HasDerivAt (fun v ↦ Qs * exp (v / ph)) _ v :=
    ((hasDerivAt_id' _).div_const ph).exp.const_mul Qs
  rw [hder.deriv]
  ring

/-- At fixed voltage, the logarithmic derivative of the diffusion capacitance's temperature factor Tt²·exp(−D/Tt) with respect to ln Tt is 2 + D/Tt. -/
theorem diffusion_capacitance_log_temperature_derivative (Tt D : ℝ) (hTt : 0 < Tt) (hD : 0 < D) :
    Tt * deriv (fun Tt ↦ log (Tt ^ 2 * exp ((-D) / Tt))) Tt = 2 + D / Tt := by
  have hder : HasDerivAt (fun Tt ↦ log (Tt ^ 2 * exp ((-D) / Tt))) _ Tt :=
    (((hasDerivAt_id' _).fun_pow 2).fun_mul ((hasDerivAt_const _ (-D)).fun_div (hasDerivAt_id' _) (by positivity)).exp).log (by positivity)
  rw [hder.deriv]
  field_simp
  ring

end DiffusionCapacitanceOfAForwardBiased
